import Mathlib

/-!
# Sensitivity of the Fermi wavevector and spin count to a measured number variance

An ideal Fermi gas at zero temperature has g equally filled spin components with Fermi wavevector k_F. For large k_F R, the particle-number variance in a sphere of radius R is taken as g(k_F R)²/(2π²) · [ln(4k_F R) + γ − 1/2], with γ Euler's constant. W1 and W2 are the variances for radii R₁ and r·R₁, so r is the ratio of radii; log is the natural logarithm.

Write aw = g(k_F R₁)²/(2π²) and bw = ln(4k_F R₁) + γ − 1/2. The two variances then give aw = (W2/r² − W1)/log r and bw = W1/aw, which the theorems take as premises. At fixed radii, small changes obey δ ln k_F = δbw and δ ln g = δaw/aw − 2δbw. Derivatives are with respect to W1 at fixed W2 and r. W1, W2 and r are positive; log r and aw are nonzero.
-/

open Real

namespace SensitivityOfTheFermiWavevectorAnd

/-- The derivative of bw = W1/((W2/r² − W1)/log r) with respect to W1 is (1 + bw/log r)/aw. This is the coefficient with which a small error in W1 enters the inferred ln k_F. -/
theorem log_fermi_wavevector_sensitivity_to_first_variance (W1 W2 r aw bw : ℝ) (hW1 : 0 < W1) (hW2 : 0 < W2) (hr : 0 < r) (hne : log r ≠ 0)
    (hne1 : aw ≠ 0) (hne2 : (W2 / r ^ 2 - W1) / log r ≠ 0)
    (eaw : aw = (W2 / r ^ 2 - W1) / log r) (ebw : bw = W1 / aw) :
    deriv (fun W1 ↦ W1 / ((W2 / r ^ 2 - W1) / log r)) W1 = (1 + bw / log r) / aw := by
  subst ebw eaw
  have hder : HasDerivAt (fun W1 ↦ W1 / ((W2 / r ^ 2 - W1) / log r)) _ W1 :=
    (hasDerivAt_id' _).fun_div (((hasDerivAt_id' _).const_sub (W2 / r ^ 2)).div_const (log r)) hne2
  rw [hder.deriv]
  grind

/-- With aw and bw as functions of W1, the combination (∂aw/∂W1)/aw − 2 ∂bw/∂W1 equals −(2 + (1 + 2bw)/log r)/aw. This is the coefficient with which a small error in W1 enters the inferred ln g. -/
theorem log_spin_count_sensitivity_to_first_variance (W1 W2 r aw bw : ℝ) (hW1 : 0 < W1) (hW2 : 0 < W2) (hr : 0 < r) (hne : log r ≠ 0)
    (hne1 : aw ≠ 0) (hne2 : (W2 / r ^ 2 - W1) / log r ≠ 0)
    (eaw : aw = (W2 / r ^ 2 - W1) / log r) (ebw : bw = W1 / aw) :
    deriv (fun W1 ↦ (W2 / r ^ 2 - W1) / log r) W1 / aw - 2 * deriv (fun W1 ↦ W1 / ((W2 / r ^ 2 - W1) / log r)) W1 = (-(2 + (1 + 2 * bw) / log r)) / aw := by
  subst ebw eaw
  have hder1 : HasDerivAt (fun W1 ↦ (W2 / r ^ 2 - W1) / log r) _ W1 :=
    ((hasDerivAt_id' _).const_sub (W2 / r ^ 2)).div_const (log r)
  have hder2 : HasDerivAt (fun W1 ↦ W1 / ((W2 / r ^ 2 - W1) / log r)) _ W1 :=
    (hasDerivAt_id' _).fun_div (((hasDerivAt_id' _).const_sub (W2 / r ^ 2)).div_const (log r)) hne2
  rw [hder1.deriv, hder2.deriv]
  grind

end SensitivityOfTheFermiWavevectorAnd
